import Mathlib

/-!
# Well voltage from a particle track between two grounded taps

The p-well under a row of bulk n-channel FinFETs is modelled as a uniform, one-dimensional, purely resistive strip, grounded by ideal taps at x = 0 and x = Ls. Here x is the position along the strip, Ls the tap spacing and Rs the resistance per unit length. Holes from a particle track enter the well at position a as a constant current Js and leave through the taps; no other junction current flows before the parasitic bipolar transistor turns on.

For a track between the taps, the resistances to the left and right taps are Rs·a and Rs·(Ls − a). The well's voltage shift relative to the taps is V₀ = Js·Rs·a·(Ls − a)/Ls at the track and falls linearly to zero at each tap: it is Js·Rs·x·(Ls − a)/Ls on the left and Js·Rs·a·(Ls − x)/Ls on the right. The theorems take a, Ls, Rs and Js positive.
-/

open Real

namespace WellVoltageFromAParticleTrack

/-- With the shift V₀ = Js·Rs·a·(Ls − a)/Ls at the track and a ≠ Ls, the currents V₀/(Rs·a) and V₀/(Rs·(Ls − a)) to the two taps add up to the injected current Js. -/
theorem tap_currents_sum_to_injected_current (a Ls Rs Js : ℝ) (ha : 0 < a) (hLs : 0 < Ls) (hRs : 0 < Rs) (hJs : 0 < Js)
    (hne : Rs * (Ls - a) ≠ 0) :
    Js * Rs * a * (Ls - a) / Ls / (Rs * a) + Js * Rs * a * (Ls - a) / Ls / (Rs * (Ls - a)) = Js := by
  grind

/-- The derivative with respect to x of the linear voltage profile to the right of the track, minus that of the profile to the left, equals −Js·Rs. -/
theorem slope_difference_of_right_and_left_voltage_profiles (x a Ls Rs Js : ℝ) (hx : 0 < x) (ha : 0 < a) (hLs : 0 < Ls) (hRs : 0 < Rs) (hJs : 0 < Js) :
    deriv (fun x ↦ Js * Rs * a * (Ls - x) / Ls) x - deriv (fun x ↦ Js * Rs * x * (Ls - a) / Ls) x = (-Js) * Rs := by
  have hder1 : HasDerivAt (fun x ↦ Js * Rs * a * (Ls - x) / Ls) _ x :=
    (((hasDerivAt_id' _).const_sub Ls).const_mul (Js * Rs * a)).div_const Ls
  have hder2 : HasDerivAt (fun x ↦ Js * Rs * x * (Ls - a) / Ls) _ x :=
    (((hasDerivAt_id' _).const_mul (Js * Rs)).mul_const (Ls - a)).div_const Ls
  rw [hder1.deriv, hder2.deriv]
  field_simp
  ring

/-- The shift at the track, Js·Rs·a·(Ls − a)/Ls, equals Js·Rs·Ls/4 times the factor 1 − (2a/Ls − 1)². -/
theorem shift_at_track_as_completed_square (a Ls Rs Js : ℝ) (ha : 0 < a) (hLs : 0 < Ls) (hRs : 0 < Rs) (hJs : 0 < Js) :
    Js * Rs * a * (Ls - a) / Ls = Js * Rs * Ls / 4 * (1 - (2 * a / Ls - 1) ^ 2) := by
  field_simp
  ring

end WellVoltageFromAParticleTrack
